# A Strang step with the field sampled at ct matches driven evolution through t² exactly when c = 1/2 or the field's initial slope is zero

Time-dependent operators are represented here as formal power series in $t$, with operator coefficients that need not commute. Matching an exact evolution "through $t^2$" then means equality of the coefficients of $1$, $t$ and $t^2$. Convergence plays no part, and the size of the remainder is not estimated.

Let $A$ be a constant operator and $B(t)=B_0+tB_1+t^2B_2+\cdots$ a driven part. The exact propagator $U$ solves
$$U'(t)=(A+B(t))\,U(t),\qquad U(0)=1.$$
For a rational number $c$, the splitting step of length $t$ is
$$S_c(t)=e^{tA/2}\,e^{tB(ct)}\,e^{tA/2}.$$
The driven part $B$, called the field below, is evaluated once, at the fraction $c$ of the step, and held at that value. For a later step of a simulation, $t$ is counted from the start of that step, and $B_1$ is the slope of $B$ there. The result is that $S_c$ and $U$ agree through $t^2$ if and only if $c=1/2$ or $B_1=0$. Within this family of split-operator steps, the midpoint is therefore the only rational sampling fraction that gives agreement through $t^2$ when $B_1\neq0$. Other splittings can also reach this order: $e^{tB(t)/2}e^{tA}e^{tB(0)/2}$ does so with field values at the ends of the step. The comparison is between operators. If $B_1$ is an imaginary multiple of the identity in a quantum simulation, the mismatch at order $t^2$ for another $c$ is only a global phase of the state.

## Rational scalars, but no commutation rule

The operators live in a ring $R$ that is an algebra over $\mathbb Q$. Complex matrices are an example. For a Schrödinger equation, $A$ may be $-i/\hbar$ times the undriven Hamiltonian and $B(t)$ the same factor times the coupling to an external field; the factor is absorbed into the operators. Unbounded operators with differing domains do not form such a ring, so they are not covered directly.

```lean
import Mathlib

open PowerSeries

namespace TimeDependentStrang

noncomputable section

variable {R : Type*} [Ring R] [Algebra ℚ R]
```

By hand, rational scalars are needed for the factorials in the exponential, for the half steps, and for solving $2U_2=\cdots$ for $U_2$. In the proof they also permit cancellation of the nonzero number $c-1/2$.

Without division by 2 the evolution equation itself misbehaves. Over the field with two elements, $U'=0$ with $U(0)=1$ is solved both by $U=1$ and by $U=1+t^2$, because the derivative of $t^2$ is $2t=0$.

## The evolution equation and its initial value

The derivative is defined coefficientwise: the coefficient of $t^n$ in $U'$ is $(n+1)U_{n+1}$. The predicate `IsPropagator H U` says that $U_0=1$ and $U'=HU$, with the generator $H$ on the left.

```lean
/-- The time derivative of an operator-valued formal power series in `t`. -/
def timeDeriv (U : PowerSeries R) : PowerSeries R :=
  PowerSeries.mk fun n => ((n : ℚ) + 1) • coeff (n + 1) U

/-- `U` is the propagator of the generator `H(t)`: `U(0) = 1` and `U' = H U`. -/
def IsPropagator (H U : PowerSeries R) : Prop :=
  coeff 0 U = 1 ∧ timeDeriv U = H * U
```

Write $H=\sum_n H_nt^n$. Comparing coefficients of $t^n$ in $U'=HU$ gives
$$(n+1)U_{n+1}=\sum_{k=0}^{n}H_kU_{n-k}.$$
With $U_0=1$, the cases $n=0$ and $n=1$ are
$$U_1=H_0,\qquad 2U_2=H_0U_1+H_1U_0=H_0^2+H_1.$$
For $H=A+B$ we have $H_0=A+B_0$ and $H_1=B_1$, so
$$U_2=\tfrac12(A+B_0)^2+\tfrac12B_1.$$
The factor $1/2$ in front of $B_1$ comes from integrating the linear part of the field over the step.

Both halves of the hypothesis matter. Take $R=\mathbb Q$ and $c=1/2$. If the initial value is dropped, $A=B=0$ admits the solution $U=0$, while the splitting step is $1$. If the differential equation is dropped, $U=1$ is allowed with $A=1$ and $B=0$, while the step is $e^t$.

## A constant part and a single field sample

For a series $G(t)$, `timeExp G` is $e^{tG(t)}=\sum_k t^kG(t)^k/k!$, collected by powers of $t$. Each coefficient is a finite sum, because the $k$th term starts at order $t^k$. This is the ordinary exponential of the frozen operator $G(t)$ over a step of length $t$, not a time-ordered exponential.

```lean
/-- The exponential `exp(t G(t)) = ∑ tᵏ G(t)ᵏ / k!`, collected by powers of `t`. -/
def timeExp (G : PowerSeries R) : PowerSeries R :=
  PowerSeries.mk fun n => ∑ p ∈ Finset.HasAntidiagonal.antidiagonal n,
    ((p.1.factorial : ℚ)⁻¹) • coeff p.2 (G ^ p.1)
```

Replacing $B(t)$ by $B(ct)$ multiplies its $n$th coefficient by $c^n$. The sampling fraction $c$ may be any rational number, including one outside the interval from 0 to 1.

```lean
/-- The driving field sampled at the fraction `c` of the time step: `B(ct)`. -/
def sample (c : ℚ) (B : PowerSeries R) : PowerSeries R :=
  PowerSeries.mk fun n => (c ^ n) • coeff n B
```

In `strangStep A G`, the constant series `C ((1 / 2 : ℚ) • A)` supplies the two outer half steps, and $G$ is the already sampled field.

```lean
/-- The symmetric splitting step `exp(tA/2) exp(t G(t)) exp(tA/2)`. -/
def strangStep (A : R) (G : PowerSeries R) : PowerSeries R :=
  timeExp (C ((1 / 2 : ℚ) • A)) * timeExp G * timeExp (C ((1 / 2 : ℚ) • A))
```

The constancy of $A$ is a real restriction. Suppose the outer part varied as $A(t)=t$ in $R=\mathbb Q$, with $B=0$, and the step used its initial value $A(0)=0$. The step would equal $1$ for every $c$, whereas the exact evolution has $t^2$ coefficient $1/2$. Sampling $B$ at the midpoint does nothing for a time dependence left in $A$.

## Every generator has exactly one propagator

The assumption on $U$ can be met for every $A$ and $B$. Solving the recursion above for $U_{n+1}$ gives the coefficients of the time-ordered, or Dyson, series collected by powers of $t$. The order $n$ here is the power of $t$, not the number of factors of $H$ that usually labels the terms of that series.

```lean
/-- The coefficients of the time-ordered (Dyson) series, computed order by order. -/
def dysonCoeff (H : PowerSeries R) : ℕ → R
  | 0 => 1
  | n + 1 => ((n : ℚ) + 1)⁻¹ •
      ∑ k : Fin (n + 1), coeff (k : ℕ) H * dysonCoeff H (n - (k : ℕ))
termination_by n => n
decreasing_by omega
```

Two lemmas write out the sums over pairs of indices adding to 1 and to 2. The lemma `step` is the recursion, obtained by taking the $n$th coefficient of the evolution equation.

```lean
omit [Algebra ℚ R] in
private lemma sum_one (f : ℕ × ℕ → R) :
    ∑ p ∈ Finset.HasAntidiagonal.antidiagonal 1, f p = f (0, 1) + f (1, 0) := by
  rw [Finset.Nat.sum_antidiagonal_eq_sum_range_succ_mk]
  simp [Finset.sum_range_succ]

omit [Algebra ℚ R] in
private lemma sum_two (f : ℕ × ℕ → R) :
    ∑ p ∈ Finset.HasAntidiagonal.antidiagonal 2, f p
      = f (0, 2) + f (1, 1) + f (2, 0) := by
  rw [Finset.Nat.sum_antidiagonal_eq_sum_range_succ_mk]
  simp [Finset.sum_range_succ]

private lemma step {H U : PowerSeries R} (h : IsPropagator H U) (n : ℕ) :
    ((n : ℚ) + 1) • coeff (n + 1) U
      = ∑ p ∈ Finset.HasAntidiagonal.antidiagonal n, coeff p.1 H * coeff p.2 U := by
  have e : coeff n (timeDeriv U) = coeff n (H * U) := by rw [h.2]
  rwa [timeDeriv, coeff_mk, coeff_mul] at e
```

To show that the constructed series is a propagator, the proof multiplies its defining recursion by $n+1$, cancels the inverse, and identifies the remaining sum with the coefficient of $HU$.

```lean
/-- For every generator `H(t)` the Dyson series is a propagator. -/
theorem dyson_isPropagator_witness (H : PowerSeries R) :
    IsPropagator H (PowerSeries.mk (dysonCoeff H)) := by
  constructor
  · rw [coeff_mk, dysonCoeff]
  · ext n
    have hn : (n : ℚ) + 1 ≠ 0 := by positivity
    have e : ((n : ℚ) + 1) • dysonCoeff H (n + 1)
        = ∑ k : Fin (n + 1), coeff (k : ℕ) H * dysonCoeff H (n - (k : ℕ)) := by
      rw [dysonCoeff, smul_inv_smul₀ hn]
    rw [coeff_mul, Finset.Nat.sum_antidiagonal_eq_sum_range_succ_mk, Finset.sum_range]
    simpa only [timeDeriv, coeff_mk, Nat.succ_eq_add_one] using e
```

Uniqueness follows by strong induction. If two propagators agree at all lower orders, `step` gives them the same value of $(m+1)U_{m+1}$, and the nonzero rational $m+1$ can be cancelled.

```lean
/-- A generator has only one propagator. -/
theorem propagator_unique {H U V : PowerSeries R}
    (hU : IsPropagator H U) (hV : IsPropagator H V) : U = V := by
  ext n
  induction n using Nat.strong_induction_on with
  | _ n ih =>
    cases n with
    | zero => rw [hU.1, hV.1]
    | succ m =>
      have hm : (m : ℚ) + 1 ≠ 0 := by positivity
      -- the evolution equation fixes each order by the lower ones
      have e : ((m : ℚ) + 1) • coeff (m + 1) U = ((m : ℚ) + 1) • coeff (m + 1) V := by
        rw [step hU, step hV]
        refine Finset.sum_congr rfl fun p hp => ?_
        have hp' := Finset.HasAntidiagonal.mem_antidiagonal.mp hp
        rw [ih p.2 (by omega)]
      rw [← inv_smul_smul₀ hm (coeff (m + 1) U), e, inv_smul_smul₀ hm]
```

## Both sides through second order

For $G=G_0+G_1t+\cdots$, the term $tG$ contributes $G_0t+G_1t^2$ and the term $t^2G^2/2$ contributes $G_0^2t^2/2$. Hence
$$e^{tG}=1+tG_0+t^2\left(G_1+\tfrac12G_0^2\right)+\cdots.$$
The theorem `timeExp_coeffs` obtains these three coefficients by writing out the short sums and simplifying.

```lean
/-- The exponential `exp(t G(t))` through second order in `t`. -/
theorem timeExp_coeffs (G : PowerSeries R) :
    coeff 0 (timeExp G) = 1 ∧ coeff 1 (timeExp G) = coeff 0 G ∧
    coeff 2 (timeExp G) = coeff 1 G + (1 / 2 : ℚ) • (coeff 0 G * coeff 0 G) := by
  refine ⟨?_, ?_, ?_⟩
  · rw [timeExp, coeff_mk]
    simp
  · rw [timeExp, coeff_mk, sum_one]
    simp [coeff_one]
  · rw [timeExp, coeff_mk, sum_two]
    simp [coeff_one, pow_two, Nat.factorial]
```

For the exact evolution, `propagator_coeffs` applies `step` at $n=0$ and then at $n=1$, as in the calculation by hand. These are the places where the splitting argument uses the differential equation; the initial value is substituted in both.

```lean
/-- The first- and second-order terms of the propagator of `H(t)`. -/
theorem propagator_coeffs {H U : PowerSeries R} (h : IsPropagator H U) :
    coeff 1 U = coeff 0 H ∧
    coeff 2 U = (1 / 2 : ℚ) • (coeff 0 H * coeff 0 H + coeff 1 H) := by
  have h1 : coeff 1 U = coeff 0 H := by
    have e := step h 0
    rw [Finset.Nat.antidiagonal_zero, Finset.sum_singleton, h.1, mul_one] at e
    simpa only [Nat.cast_zero, zero_add, one_smul] using e
  refine ⟨h1, ?_⟩
  have e := step h 1
  rw [sum_one, h.1, h1, mul_one] at e
  rw [← e, smul_smul]
  norm_num
```

Each outer factor of the splitting step is
$$e^{tA/2}=1+\tfrac12tA+\tfrac18t^2A^2+\cdots.$$
In the product of three factors, the first-order coefficient is $\tfrac12A+G_0+\tfrac12A=A+G_0$. The second-order coefficient collects

- $\tfrac18A^2+\tfrac18A^2$ from the outer factors separately;
- $\tfrac14A^2$ from their first-order terms together;
- $\tfrac12AG_0+\tfrac12G_0A$ from one outer factor and the middle one;
- $G_1+\tfrac12G_0^2$ from the middle factor.

Their sum is
$$\tfrac12\left(A^2+AG_0+G_0A+G_0^2\right)+G_1=\tfrac12(A+G_0)^2+G_1.$$
The two mixed products appear with equal weight because the step is symmetric, so no commutation of $A$ with $G_0$ is needed. The Lean proof expands the same products while preserving their order; `module` then compares the rational weights.

```lean
/-- The symmetric splitting step through second order in `t`. -/
theorem strangStep_coeffs (A : R) (G : PowerSeries R) :
    coeff 0 (strangStep A G) = 1 ∧ coeff 1 (strangStep A G) = A + coeff 0 G ∧
    coeff 2 (strangStep A G)
      = (1 / 2 : ℚ) • ((A + coeff 0 G) * (A + coeff 0 G)) + coeff 1 G := by
  obtain ⟨g0, g1, g2⟩ := timeExp_coeffs G
  obtain ⟨a0, a1, a2⟩ := timeExp_coeffs (C ((1 / 2 : ℚ) • A))
  have c0 : ∀ x : R, coeff 0 (C x) = x := fun x => by simp
  have c1 : ∀ x : R, coeff 1 (C x) = 0 := fun x => by simp
  rw [c0] at a1
  rw [c0, c1] at a2
  refine ⟨?_, ?_, ?_⟩
  · simp only [strangStep, coeff_mul, Finset.Nat.antidiagonal_zero,
      Finset.sum_singleton, a0, g0, mul_one]
  · simp only [strangStep, coeff_mul, sum_one, Finset.Nat.antidiagonal_zero,
      Finset.sum_singleton, a0, a1, g0, g1, mul_one, one_mul]
    module
  · simp only [strangStep, coeff_mul, sum_two, sum_one, Finset.Nat.antidiagonal_zero,
      Finset.sum_singleton, a0, a1, a2, g0, g1, g2, mul_one, one_mul, zero_add]
    -- expand the products, then compare rational weights of the operator words
    simp only [mul_add, add_mul, smul_mul_assoc, mul_smul_comm]
    module
```

## The midpoint, or a field with zero initial slope

For the sampled field, $G_0=B_0$ and $G_1=cB_1$. Subtracting the exact second-order coefficient gives
$$\left[\tfrac12(A+B_0)^2+cB_1\right]-\left[\tfrac12(A+B_0)^2+\tfrac12B_1\right]=\left(c-\tfrac12\right)B_1.$$
The theorem `second_order_defect` states this identity for an arbitrary power series $B$. Its proof computes the first two coefficients of the sampled field and of $A+B$, then substitutes the expansions already obtained.

```lean
/-- With the field sampled at `ct`, the second-order error of the splitting step is
`c - 1/2` times the initial slope of the field. -/
theorem second_order_defect (A : R) (B U : PowerSeries R) (c : ℚ)
    (hU : IsPropagator (C A + B) U) :
    coeff 2 (strangStep A (sample c B)) - coeff 2 U = (c - 1 / 2) • coeff 1 B := by
  have s0 : coeff 0 (sample c B) = coeff 0 B := by
    rw [sample, coeff_mk, pow_zero, one_smul]
  have s1 : coeff 1 (sample c B) = c • coeff 1 B := by
    rw [sample, coeff_mk, pow_one]
  have h0 : coeff 0 (C A + B) = A + coeff 0 B := by simp
  have h1 : coeff 1 (C A + B) = coeff 1 B := by simp
  rw [(strangStep_coeffs A _).2.2, (propagator_coeffs hU).2, s0, s1, h0, h1]
  module
```

If the two evolutions agree through $t^2$, then $(c-1/2)B_1=0$. Either $c=1/2$, or multiplication by the inverse of $c-1/2$ gives $B_1=0$. Conversely, either condition removes the second-order difference. Orders zero and one agree for every $c$, since their coefficients are $1$ and $A+B_0$ on both sides.

In `strang_second_order_iff`, the quantified condition `∀ n ≤ 2` expresses agreement at all three orders. The forward direction uses only order two; the reverse direction checks the three cases produced by `interval_cases`.

```lean
/-- For a driven generator `A + B(t)`, the splitting step with the field sampled at `ct`
agrees with the propagator through `t²` if and only if `c = 1/2` or the field has zero
initial slope. -/
theorem strang_second_order_iff (A : R) (B U : PowerSeries R) (c : ℚ)
    (hU : IsPropagator (C A + B) U) :
    (∀ n ≤ 2, coeff n (strangStep A (sample c B)) = coeff n U)
      ↔ c = 1 / 2 ∨ coeff 1 B = 0 := by
  have d := second_order_defect A B U c hU
  constructor
  · intro h
    rw [h 2 le_rfl, sub_self] at d
    by_cases hc : c = 1 / 2
    · exact Or.inl hc
    · right
      rw [← inv_smul_smul₀ (sub_ne_zero.mpr hc) (coeff 1 B), ← d, smul_zero]
  · intro h n hn
    have d0 : (c - 1 / 2) • coeff 1 B = 0 := by
      rcases h with h | h
      · rw [h, sub_self, zero_smul]
      · rw [h, smul_zero]
    -- orders zero and one agree for every sampling point
    interval_cases n
    · rw [(strangStep_coeffs A _).1, hU.1]
    · rw [(strangStep_coeffs A _).2.1, (propagator_coeffs hU).1]
      simp [sample]
    · exact sub_eq_zero.mp (d.trans d0)
```

If neither alternative holds, second-order agreement fails. With $R=\mathbb Q$, $A=0$, $B(t)=t$ and $c=0$, the field is sampled at the start of the step. The splitting step is then $1$, but the exact evolution has $t^2$ coefficient $1/2$.

## A linear drive, with a two-level example

For $B(t)=B_0+tB_1$ the sampled field is $B_0+ctB_1$. In Lean, `X` is the series variable $t$ and `C` turns an operator into a constant series. The final theorem checks coefficient by coefficient that `sample` produces this expression, and then applies the general equivalence.

```lean
/-- For the linear drive `B0 + t B1`, the step `exp(tA/2) exp(t(B0 + ct B1)) exp(tA/2)`
agrees with the propagator through `t²` if and only if `c = 1/2` or `B1 = 0`. -/
theorem linear_drive_iff (A B0 B1 : R) (U : PowerSeries R) (c : ℚ)
    (hU : IsPropagator (C A + (C B0 + X * C B1)) U) :
    (∀ n ≤ 2, coeff n (strangStep A (C B0 + X * C (c • B1))) = coeff n U)
      ↔ c = 1 / 2 ∨ B1 = 0 := by
  have x1 : ∀ x : R, coeff 1 (X * C x) = x := fun x => by
    simp
  have hs : sample c (C B0 + X * C B1) = C B0 + X * C (c • B1) := by
    ext n
    rcases n with _ | _ | n
    · simp [sample]
    · simp [sample, x1, coeff_C]
    · simp [sample, coeff_X, coeff_C]
  have hb : coeff 1 (C B0 + X * C B1) = B1 := by simp [x1]
  have key := strang_second_order_iff A _ U c hU
  rwa [hs, hb] at key

end

end TimeDependentStrang
```

```lean
#print axioms TimeDependentStrang.propagator_unique
-- 'TimeDependentStrang.propagator_unique' depends on axioms: [propext, Classical.choice, Quot.sound]
#print axioms TimeDependentStrang.strang_second_order_iff
-- 'TimeDependentStrang.strang_second_order_iff' depends on axioms: [propext, Classical.choice, Quot.sound]
#print axioms TimeDependentStrang.linear_drive_iff
-- 'TimeDependentStrang.linear_drive_iff' depends on axioms: [propext, Classical.choice, Quot.sound]
```

A two-level instance with noncommuting parts is
$$A=\begin{pmatrix}0&1\\0&0\end{pmatrix},\quad B_0=\begin{pmatrix}0&0\\1&0\end{pmatrix},\quad B_1=\begin{pmatrix}1&0\\0&-1\end{pmatrix}.$$
These matrices illustrate the algebra; the resulting evolution is not unitary. Here $(A+B_0)^2=1$, so the exact second-order coefficient is
$$U_2=\tfrac12(1+B_1)=\begin{pmatrix}1&0\\0&0\end{pmatrix}.$$
Since $A^2=B_0^2=0$ and $AB_0+B_0A=1$, the splitting step has second-order coefficient
$$\tfrac12+cB_1=\begin{pmatrix}\tfrac12+c&0\\0&\tfrac12-c\end{pmatrix}.$$
Sampling at the start gives diagonal entries $(1/2,1/2)$, and sampling at the end gives $(3/2,-1/2)$. The midpoint gives $(1,0)$, the exact value.
